import Mathlib

/-!
# Phase twist in the rephasing and non-rephasing 2D spectra of a two-level transition

Independent two-level absorbers with transition frequency ω₀ and Bloch relaxation, in an optically thin layer, are driven by three weak, impulsive pulses. Fourier transforming the third-order signals over the coherence time and the detection time gives two-dimensional spectra S_R (rephasing) and S_N (non-rephasing), with signs chosen so that both peak at ω₁ = ω₃ = ω₀. Their common amplitude is omitted.

Here g = 1/T₂ > 0 is the dephasing rate, x1 = ω₁ − ω₀ the excitation detuning and x3 = ω₃ − ω₀ the detection detuning. A1 and A3 are the absorptive Lorentzian g/(g² + x²) at x = x1 and x = x3; D1 and D3 are the dispersive Lorentzian x/(g² + x²) at the same detunings. The real parts of S_R and S_N are taken as given: ReR = A1·A3 + D1·D3 and ReN = A1·A3 − D1·D3. The numbers wa and wb are real weights of ReR and ReN, respectively.
-/

open Real

namespace PhaseTwistInTheRephasingAnd

/-- At the antidiagonal point x1 = −√3·g, x3 = √3·g, the real part of the rephasing spectrum, multiplied by g², equals −1/8. -/
theorem rephasing_negative_lobe_value (g : ℝ) (hg : 0 < g) (hne : g ^ 2 + ((-√3) * g) ^ 2 ≠ 0) :
    g ^ 2 * (g / (g ^ 2 + ((-√3) * g) ^ 2) * (g / (g ^ 2 + (√3 * g) ^ 2)) + (-√3) * g / (g ^ 2 + ((-√3) * g) ^ 2) * (√3 * g / (g ^ 2 + (√3 * g) ^ 2))) = (-1) / 8 := by
  field_simp
  rw [Real.sq_sqrt (by positivity)]
  ring

/-- The real part of the rephasing spectrum at the detunings (−x1, x3) equals the real part of the non-rephasing spectrum at (x1, x3). -/
theorem nonrephasing_is_mirror_image_of_rephasing (x1 x3 g A1 A3 D1 D3 ReN : ℝ) (hg : 0 < g) (hne : g ^ 2 + x1 ^ 2 ≠ 0)
    (hne1 : g ^ 2 + x3 ^ 2 ≠ 0) (hne2 : g ^ 2 + (-x1) ^ 2 ≠ 0)
    (eA1 : A1 = g / (g ^ 2 + x1 ^ 2)) (eA3 : A3 = g / (g ^ 2 + x3 ^ 2))
    (eD1 : D1 = x1 / (g ^ 2 + x1 ^ 2)) (eD3 : D3 = x3 / (g ^ 2 + x3 ^ 2))
    (eReN : ReN = A1 * A3 - D1 * D3) :
    g / (g ^ 2 + (-x1) ^ 2) * (g / (g ^ 2 + x3 ^ 2)) + (-x1) / (g ^ 2 + (-x1) ^ 2) * (x3 / (g ^ 2 + x3 ^ 2)) = ReN := by
  subst eReN eD3 eD1 eA3 eA1
  ring

/-- In the weighted sum wa·ReR + wb·ReN, the absorptive product A1·A3 has the coefficient wa + wb and the dispersive product D1·D3 has the coefficient wa − wb. -/
theorem weighted_sum_absorptive_and_dispersive_parts (x1 x3 wa wb g A1 A3 D1 D3 ReN ReR : ℝ) (hg : 0 < g) (hne : g ^ 2 + x1 ^ 2 ≠ 0)
    (hne1 : g ^ 2 + x3 ^ 2 ≠ 0) (eA1 : A1 = g / (g ^ 2 + x1 ^ 2))
    (eA3 : A3 = g / (g ^ 2 + x3 ^ 2)) (eD1 : D1 = x1 / (g ^ 2 + x1 ^ 2))
    (eD3 : D3 = x3 / (g ^ 2 + x3 ^ 2)) (eReN : ReN = A1 * A3 - D1 * D3)
    (eReR : ReR = A1 * A3 + D1 * D3) :
    wa * ReR + wb * ReN = (wa + wb) * A1 * A3 + (wa - wb) * D1 * D3 := by
  subst eReR eReN eD3 eD1 eA3 eA1
  ring

/-- On the diagonal, where both detunings equal x, the real part of the rephasing spectrum is 1/(g² + x²). -/
theorem rephasing_diagonal_is_lorentzian (x g : ℝ) (hg : 0 < g) (hne : g ^ 2 + x ^ 2 ≠ 0) :
    g / (g ^ 2 + x ^ 2) * (g / (g ^ 2 + x ^ 2)) + x / (g ^ 2 + x ^ 2) * (x / (g ^ 2 + x ^ 2)) = 1 / (g ^ 2 + x ^ 2) := by
  field_simp

end PhaseTwistInTheRephasingAnd
